import Mathlib

/-!
# Discharge voltage and secondary emission in a magnetron with Ti⁺ and Ti²⁺

In a steady magnetron discharge model, Ti⁺ and Ti²⁺ ions reach the target. A fraction d of the discharge voltage falls over the ionisation region, the rest over the sheath. All ionisation sits at a plane halving the region's voltage drop.

z1 and z2 are the secondary electrons emitted per Ti⁺ and Ti²⁺ ion; the target recaptures a fraction rr of them without energy loss. zm, or y as a variable, is the mean emission per elementary charge of arriving ions. u and w are the energies spent per electron freed by sheath-accelerated and region-heated electrons. p is the elementary charge times the fraction of created ion charge reaching the target times the fraction of electron energy gain spent in the discharge.

S1 and S2 are the new ion current at the target per unit voltage and unit arriving Ti⁺ or Ti²⁺ current. Ti²⁺ carries a fraction q of new ion current. Steady currents require (1 − q)·S1 + q·S2 to equal the reciprocal voltage.
-/

open Real

namespace DischargeVoltageAndSecondaryEmissionIn

/-- The mean of S1 and S2, weighted by the current fractions of Ti⁺ and Ti²⁺, is the sum of a sheath term and an ionisation-region term. Both terms depend on the emission of the two ions only through the mean emission zm. -/
theorem weighted_ion_current_yield_eq_sheath_add_region (p d u w q z1 z2 rr S1 S2 zm : ℝ) (hp : 0 < p) (hd : 0 < d) (hu : 0 < u) (hw : 0 < w)
    (hq : 0 < q) (hz1 : 0 < z1) (hz2 : 0 < z2) (hrr : 0 < rr)
    (eS1 : S1 = p * ((1 - rr) * z1 * (1 - d) / u + (1 / 2 + (1 - rr) * z1) * d / w))
    (eS2 : S2 = p * ((1 - rr) * z2 / 2 * (1 - d) / u + (1 / 2 + (1 - rr) * z2 / 2) * d / w))
    (ezm : zm = (1 - q) * z1 + q * z2 / 2) :
    (1 - q) * S1 + q * S2 = p * (1 - rr) * (1 - d) / u * zm + p * d / (2 * w) * (1 + 2 * (1 - rr) * zm) := by
  subst ezm eS2 eS1
  ring

/-- The derivative of the reciprocal-voltage expression with respect to the mean emission y is the sheath coefficient plus a contribution from secondary electrons in the ionisation region. -/
theorem deriv_reciprocal_voltage_wrt_mean_emission (y p d u w rr : ℝ) (hy : 0 < y) (hp : 0 < p) (hd : 0 < d) (hu : 0 < u) (hw : 0 < w)
    (hrr : 0 < rr) :
    deriv (fun y ↦ p * (1 - rr) * (1 - d) / u * y + p * d / (2 * w) * (1 + 2 * (1 - rr) * y)) y = p * (1 - rr) * (1 - d) / u + 2 * (1 - rr) * p * d / (2 * w) := by
  have hder : HasDerivAt (fun y ↦ p * (1 - rr) * (1 - d) / u * y + p * d / (2 * w) * (1 + 2 * (1 - rr) * y)) _ y :=
    ((hasDerivAt_id' _).const_mul (p * (1 - rr) * (1 - d) / u)).fun_add ((((hasDerivAt_id' _).const_mul (2 * (1 - rr))).const_add 1).const_mul (p * d / (2 * w)))
  rw [hder.deriv]
  ring

end DischargeVoltageAndSecondaryEmissionIn
